import Mathlib

/-!
# Charge decay of a floating conductor in ionised air

A floating charged conductor in ionised air is neutralised by the ions it attracts. These arrive by drift alone, with a constant and uniform density just outside the surface, and give up their charge there. The conductor emits no ions, and the field on the surface exposed to gas points everywhere outward or everywhere inward. The remaining fraction of the initial charge is taken as an exponential in the time tt.

For a conductor wholly surrounded by gas, ss is the elementary charge times the density and mobility of the attracted ions, and ep is the permittivity of the gas. The time constant ep/ss is called ta.

The second case is a positively charged plate on an insulating pad above a grounded base, with ions reaching only its gas side. Here kc is the plate's capacitance to the base through the pad divided by that through the gas.
-/

open Real

namespace ChargeDecayOfAFloatingConductor

/-- For a conductor wholly surrounded by gas, the time derivative of the exponential charge fraction is −ss/ep times the fraction itself. -/
theorem deriv_charge_fraction_surrounded_conductor (tt ss ep : ℝ) (htt : 0 < tt) (hss : 0 < ss) (hep : 0 < ep) :
    deriv (fun tt ↦ exp ((-ss) * tt / ep)) tt = (-ss) / ep * exp ((-ss) * tt / ep) := by
  have hder : HasDerivAt (fun tt ↦ exp ((-ss) * tt / ep)) _ tt :=
    (((hasDerivAt_id' _).const_mul (-ss)).div_const ep).exp
  rw [hder.deriv]
  ring

/-- For a plate on an insulating pad, the time derivative of the exponential charge fraction is minus the fraction divided by the time constant ta · (1 + kc). -/
theorem deriv_charge_fraction_plate_on_pad (tt ta kc : ℝ) (htt : 0 < tt) (hta : 0 < ta) (hkc : 0 < kc) :
    deriv (fun tt ↦ exp ((-tt) / (ta * (1 + kc)))) tt = (-exp ((-tt) / (ta * (1 + kc)))) / (ta * (1 + kc)) := by
  have hder : HasDerivAt (fun tt ↦ exp ((-tt) / (ta * (1 + kc)))) _ tt :=
    ((hasDerivAt_id' _).fun_neg.div_const (ta * (1 + kc))).exp
  rw [hder.deriv]
  ring

end ChargeDecayOfAFloatingConductor
